import Mathlib

/-!
# Steady bow of a saw wire and its relaxation time

A saw wire cuts a rigid ingot. The bow h is the lag of the cut front behind the feed position; x runs across the cut of length Ls. The wire is a massless string with constant tension Ts and sliding speed Vs, and vs is the feed speed. The front advances at Ks·Vs times the load per unit length, Ks being a constant cutting coefficient. For small slopes and zero bow at both ends, ∂h/∂t = Ks·Vs·Ts·∂²h/∂x² + vs.

At constant speeds this model gives the steady bow vs·x·(Ls − x)/(2·Ks·Vs·Ts), the steady centre bow h0S = vs·Ls²/(8·Ks·Vs·Ts), and the relaxation time tauS = Ls²/(π²·Ks·Vs·Ts), the decay time of the slowest mode. The theorems take these expressions as given and relate them, with Ls, Ks, Vs, Ts and vs positive.
-/

open Real

namespace SteadyBowOfASawWire

/-- At the middle of the cut, x = Ls/2, the steady bow parabola has the value h0S = vs·Ls²/(8·Ks·Vs·Ts). -/
theorem steady_bow_at_centre (Ls Ks Vs Ts vs h0S : ℝ) (hLs : 0 < Ls) (hKs : 0 < Ks) (hVs : 0 < Vs) (hTs : 0 < Ts)
    (hvs : 0 < vs) (eh0S : h0S = vs * Ls ^ 2 / (8 * Ks * Vs * Ts)) :
    vs * (Ls / 2) * (Ls - Ls / 2) / (2 * Ks * Vs * Ts) = h0S := by
  subst eh0S
  ring

/-- The relaxation time tauS equals 8·h0S/(π²·vs), where h0S is the steady centre bow and vs is the feed speed. -/
theorem relaxation_time_from_centre_bow_and_feed_speed (Ls Ks Vs Ts vs h0S tauS : ℝ) (hLs : 0 < Ls) (hKs : 0 < Ks) (hVs : 0 < Vs) (hTs : 0 < Ts)
    (hvs : 0 < vs) (eh0S : h0S = vs * Ls ^ 2 / (8 * Ks * Vs * Ts))
    (etauS : tauS = Ls ^ 2 / (π ^ 2 * Ks * Vs * Ts)) :
    tauS = 8 * h0S / (π ^ 2 * vs) := by
  subst etauS eh0S
  field_simp

/-- At the end x = 0 of the cut, the derivative of the steady bow parabola with respect to x equals 4·h0S/Ls. -/
theorem steady_bow_slope_at_end (Ls Ks Vs Ts vs h0S : ℝ) (hLs : 0 < Ls) (hKs : 0 < Ks) (hVs : 0 < Vs) (hTs : 0 < Ts)
    (hvs : 0 < vs) (eh0S : h0S = vs * Ls ^ 2 / (8 * Ks * Vs * Ts)) :
    deriv (fun x ↦ vs * x * (Ls - x) / (2 * Ks * Vs * Ts)) 0 = 4 * h0S / Ls := by
  subst eh0S
  have hder : HasDerivAt (fun x ↦ vs * x * (Ls - x) / (2 * Ks * Vs * Ts)) _ 0 :=
    (((hasDerivAt_id' _).const_mul vs).fun_mul ((hasDerivAt_id' _).const_sub Ls)).div_const (2 * Ks * Vs * Ts)
  rw [hder.deriv]
  field_simp
  ring

end SteadyBowOfASawWire
